import Mathlib

/-!
# Electronegativity of a uniform discharge against power and attachment

A uniform steady discharge has electrons and one species each of singly charged positive and negative ions. Attachment makes negative ions and only recombination removes them; positive ions are also lost to the wall. The particle and power balances give the ratio α of negative-ion to electron density as α = (G − 1)/2 + √(α₀² + (G + 1)²/4), where α₀² = A²/(K_rec R) and G = ενA/(K_rec R). Here A = K_a n_g is the attachment frequency, K_a the attachment coefficient, n_g the gas density, K_rec the recombination coefficient, ν the wall-loss frequency, R = P/(e E_c V) and ε = 1 + E_w/E_c, with absorbed power P, volume V, and energy losses in volts E_c per ionization and E_w per pair lost at the wall.

For varying power, t = 1/P, q = α₀²P, hh = GP, and Ft is α at t. For varying K_a, u = 1/K_a, c1 = α₀/K_a and d1 = G/K_a. All other parameters are fixed.
-/

open Real

namespace ElectronegativityOfAUniformDischargeAgainst

/-- The derivative of the electronegativity α with respect to the reciprocal power 1/P, taken at 1/P = 0, is q + hh. -/
theorem deriv_electronegativity_at_zero_inverse_power (q hh : ℝ) (hq : 0 < q) (hhh : 0 < hh) :
    deriv (fun t ↦ (hh * t - 1) / 2 + √(q * t + (hh * t + 1) ^ 2 / 4)) 0 = q + hh := by
  have hder : HasDerivAt (fun t ↦ (hh * t - 1) / 2 + √(q * t + (hh * t + 1) ^ 2 / 4)) _ 0 :=
    ((((hasDerivAt_id' _).const_mul hh).sub_const 1).div_const 2).fun_add ((((hasDerivAt_id' _).const_mul q).fun_add (((((hasDerivAt_id' _).const_mul hh).add_const 1).fun_pow 2).div_const 4)).sqrt (by positivity))
  rw [hder.deriv]
  simp
  ring

/-- The logarithmic slope of the electronegativity α against the reciprocal power 1/P is (1 + α)/(1 + 2α − G). -/
theorem log_slope_electronegativity_inverse_power (q hh t Ft : ℝ) (hq : 0 < q) (hhh : 0 < hh) (ht : 0 < t) (hne : Ft ≠ 0)
    (hne1 : 1 + 2 * Ft - hh * t ≠ 0)
    (eFt : Ft = (hh * t - 1) / 2 + √(q * t + (hh * t + 1) ^ 2 / 4)) :
    t * deriv (fun t ↦ (hh * t - 1) / 2 + √(q * t + (hh * t + 1) ^ 2 / 4)) t / Ft = (1 + Ft) / (1 + 2 * Ft - hh * t) := by
  subst eFt
  have hder : HasDerivAt (fun t ↦ (hh * t - 1) / 2 + √(q * t + (hh * t + 1) ^ 2 / 4)) _ t :=
    ((((hasDerivAt_id' _).const_mul hh).sub_const 1).div_const 2).fun_add ((((hasDerivAt_id' _).const_mul q).fun_add (((((hasDerivAt_id' _).const_mul hh).add_const 1).fun_pow 2).div_const 4)).sqrt (by positivity))
  rw [hder.deriv]
  grind

/-- The derivative of α/K_a with respect to 1/K_a, taken at 1/K_a = 0, is −1/2 + d1/(4√(c1² + d1²/4)). -/
theorem deriv_electronegativity_per_attachment_coefficient_at_zero (c1 d1 : ℝ) (hc1 : 0 < c1) (hd1 : 0 < d1) :
    deriv (fun u ↦ (d1 - u) / 2 + √(c1 ^ 2 + (d1 + u) ^ 2 / 4)) 0 = (-1) / 2 + d1 / (4 * √(c1 ^ 2 + d1 ^ 2 / 4)) := by
  have hder : HasDerivAt (fun u ↦ (d1 - u) / 2 + √(c1 ^ 2 + (d1 + u) ^ 2 / 4)) _ 0 :=
    (((hasDerivAt_id' _).const_sub d1).div_const 2).fun_add ((((((hasDerivAt_id' _).const_add d1).fun_pow 2).div_const 4).const_add (c1 ^ 2)).sqrt (by positivity))
  rw [hder.deriv]
  ring

end ElectronegativityOfAUniformDischargeAgainst
